import Mathlib

/-!
# Atom fraction in sputtered clusters with a power-law size distribution: two algebraic steps

A one-element target is sputtered, and the yield of n-atom particles, monomers included, is proportional to n^(−d) with d > 2. The fraction of sputtered atoms bound in clusters (n ≥ 2) is then f = 1 − 1/ζ(d−1), where ζ is the Riemann zeta function. If the distribution ends at size N, the fraction is f_N = 1 − 1/S_N, where S_N is the sum of n^(1−d) over n = 1, …, N. These formulas and the estimate 1/ζ(d−1) > (d−2)/(d−1) are taken as given; the theorems prove two algebraic steps for positive real numbers.

The symbol u stands for d − 2, so u + 1 and u + 2 − 1 both equal d − 1. The symbol p is the partial sum S_N, and q is the remainder ζ(d−1) − S_N, so p + q = ζ(d−1).
-/

open Real

namespace AtomFractionInSputteredClustersWith

/-- For u = d − 2 > 0, the expression 1 − (d−2)/(d−1), which serves as the upper bound on the fraction of atoms bound in clusters, equals 1/(d−1). -/
theorem cluster_fraction_upper_bound_simplifies (u : ℝ) (hu : 0 < u) (hne : u + 2 - 1 ≠ 0) :
    1 - u / (u + 1) = 1 / (u + 2 - 1) := by
  field_simp
  ring

/-- For a positive partial sum p and a positive remainder q, the atom fraction in clusters without a largest size, 1 − 1/(p + q), minus the fraction with a largest size, 1 − 1/p, equals q/(p(p + q)). -/
theorem cluster_fraction_difference_due_to_largest_size (p q : ℝ) (hp : 0 < p) (hq : 0 < q) :
    1 - 1 / (p + q) - (1 - 1 / p) = q / (p * (p + q)) := by
  field_simp
  ring

end AtomFractionInSputteredClustersWith
